import Mathlib

/-!
# Apex displacement and elastic energy of a bent-beam thermal actuator

Two equal straight beams meet at a rigid apex and are clamped at fixed anchors. They are heated uniformly, and no external force acts on the apex. The beams are linearly elastic Euler–Bernoulli beams that bend in the plane, and the theory is linear in the apex displacement.

Each beam has length ll, in-plane width hw, out-of-plane thickness b and Young's modulus Y, and is inclined by the angle q to the line through the anchors. th is the free thermal strain, the expansion coefficient times the temperature rise. usym is the equilibrium apex displacement, perpendicular to the anchor line, with bending stiffness included. Without bending stiffness the displacement would be th·ll/sin q. The elastic energy of one beam is the sum of an axial and a bending term.
-/

open Real

namespace ApexDisplacementAndElasticEnergyOf

/-- The apex displacement without bending stiffness, divided by the equilibrium displacement with bending stiffness, equals 1 + (hw/ll)² cot² q. -/
theorem displacement_ratio_without_to_with_bending_stiffness (q hw ll th usym : ℝ) (hq : 0 < q) (hhw : 0 < hw) (hll : 0 < ll) (hth : 0 < th)
    (hne : (sin q) ^ 2 + (hw / ll) ^ 2 * (cos q) ^ 2 ≠ 0) (hne1 : usym ≠ 0)
    (hne2 : sin q ≠ 0) (hne3 : (sin q) ^ 2 ≠ 0)
    (eusym : usym = th * ll * sin q / ((sin q) ^ 2 + (hw / ll) ^ 2 * (cos q) ^ 2)) :
    th * ll / sin q / usym = 1 + (hw / ll) ^ 2 * (cos q) ^ 2 / (sin q) ^ 2 := by
  subst eusym
  field_simp

/-- The elastic energy of one beam at the apex displacement th·ll/sin q, divided by its energy at zero displacement, equals (hw/ll)² cot² q. -/
theorem energy_ratio_stiffness_free_to_zero_displacement (q Y b hw ll th : ℝ) (hq : 0 < q) (hY : 0 < Y) (hb : 0 < b) (hhw : 0 < hw) (hll : 0 < ll)
    (hth : 0 < th)
    (hne : Y * b * hw / (2 * ll) * (0 * sin q - th * ll) ^ 2 + Y * b * hw ^ 3 * 0 ^ 2 * (cos q) ^ 2 / (2 * ll ^ 3) ≠ 0)
    (hne1 : sin q ≠ 0) (hne2 : (sin q) ^ 2 ≠ 0) :
    (Y * b * hw / (2 * ll) * (th * ll / sin q * sin q - th * ll) ^ 2 + Y * b * hw ^ 3 * (th * ll / sin q) ^ 2 * (cos q) ^ 2 / (2 * ll ^ 3)) / (Y * b * hw / (2 * ll) * (0 * sin q - th * ll) ^ 2 + Y * b * hw ^ 3 * 0 ^ 2 * (cos q) ^ 2 / (2 * ll ^ 3)) = (hw / ll) ^ 2 * (cos q) ^ 2 / (sin q) ^ 2 := by
  field_simp
  ring

end ApexDisplacementAndElasticEnergyOf
